import Mathlib

/-!
# Secondary electrons in the magnetic field of a Faraday cup

A secondary electron of charge −e and mass ms leaves the base z = 0 of a Faraday cup at time zero, in a uniform magnetic field B along x, without electric field, collisions or radiation. For nonrelativistic motion, w = eB/ms is the cyclotron angular frequency, vp the constant speed across the field, and rr = vp/w the orbit radius. The angle ps gives the initial velocity's direction in the yz plane, measured from the normal +z toward +y. At time t the orbit, taken as given, has sideways displacement y = (vp/w)(cos(w·t − ps) − cos ps) and height zz = rr(sin ps + sin(w·t − ps)).

The field needed to retain the electron depends on its momentum p. Relativistically, with Es the kinetic energy and cs the speed of light, (Es + ms·cs²)² = p²·cs² + ms²·cs⁴. The quantities t, w, vp, ms, cs and Es are positive.
-/

open Real

namespace SecondaryElectronsInTheMagneticField

/-- Along the given orbit, dy/dt + w·zz equals the initial y velocity vp·sin ps at every time t > 0. Multiplied by the mass, this says that the y momentum plus eB times the height keeps its initial value. -/
theorem y_velocity_plus_frequency_times_height_eq_initial_y_velocity (t w vp ps rr zz : ℝ) (ht : 0 < t) (hw : 0 < w) (hvp : 0 < vp) (err : rr = vp / w)
    (ezz : zz = rr * (sin ps + sin (w * t - ps))) :
    deriv (fun t ↦ vp / w * (cos (w * t - ps) - cos ps)) t + w * zz = vp * sin ps := by
  subst ezz err
  have hder : HasDerivAt (fun t ↦ vp / w * (cos (w * t - ps) - cos ps)) _ t :=
    ((((hasDerivAt_id' _).const_mul w).sub_const ps).cos.sub_const (cos ps)).const_mul (vp / w)
  rw [hder.deriv]
  field_simp
  ring

/-- The squared relativistic momentum at kinetic energy Es, ((Es + ms·cs²)² − ms²·cs⁴)/cs², equals the nonrelativistic value 2·ms·Es multiplied by 1 + Es/(2·ms·cs²). -/
theorem relativistic_momentum_sq_eq_classical_times_correction (ms cs Es : ℝ) (hms : 0 < ms) (hcs : 0 < cs) (hEs : 0 < Es) :
    ((Es + ms * cs ^ 2) ^ 2 - ms ^ 2 * cs ^ 4) / cs ^ 2 = 2 * ms * Es * (1 + Es / (2 * ms * cs ^ 2)) := by
  field_simp
  ring

end SecondaryElectronsInTheMagneticField
